import Mathlib

/-!
# Growth of a CoSi₂ layer fed along its grain boundaries

A flat CoSi₂ layer grows between CoSi and Si at constant temperature T. Only Co moves, along vertical grain boundaries, and both faces are in local equilibrium. The free energies per formula unit of CoSi, CoSi₂ and Si are g1, g2 and g3. The grain size is d, for a square grid the side of a cell, and w is the width of the boundaries. The layer thickness x follows dx/dt = A/(x·d) with time t and a constant A; xfix is the thickness for fixed d, starting from zero.

If the grains coarsen as d² = k·t, also from zero thickness, then x⁴/t = 16A²/k. Here y = 1/(k_B·T), with Boltzmann constant k_B, and Qb and Qk are the activation energies of the boundary diffusivity and of k. Up to constant factors, A is y·exp(−Qb·y) and k is exp(−Qk·y).
-/

open Real

namespace GrowthOfACosiLayerFed

/-- The Co chemical potential at the CoSi face minus that at the Si face is twice the free energy released per formula unit in CoSi + Si → CoSi₂. -/
theorem co_potential_difference_eq_twice_released_free_energy (g1 g2 g3 : ℝ) (hg1 : 0 < g1) (hg2 : 0 < g2) (hg3 : 0 < g3) :
    2 * g1 - g2 - (g2 - 2 * g3) = 2 * (g1 + g3 - g2) := by
  ring

/-- For a square grid of grains, the derivative of the area fraction covered by boundaries with respect to their width is 2/d at zero width. -/
theorem deriv_boundary_area_fraction_at_zero_width (d : ℝ) (hd : 0 < d) :
    deriv (fun w ↦ 1 - (1 - w / d) ^ 2) 0 = 2 / d := by
  have hder : HasDerivAt (fun w ↦ 1 - (1 - w / d) ^ 2) _ 0 :=
    ((((hasDerivAt_id' _).div_const d).const_sub 1).fun_pow 2).const_sub 1
  rw [hder.deriv]
  ring

/-- For fixed grain size, the parabolic growth law xfix = √(2A·t/d) satisfies the rate equation dx/dt = A/(x·d). -/
theorem fixed_grain_thickness_satisfies_rate_equation (t A d xfix : ℝ) (ht : 0 < t) (hA : 0 < A) (hd : 0 < d) (exfix : xfix = √(2 * A * t / d)) :
    deriv (fun t ↦ √(2 * A * t / d)) t = A / (xfix * d) := by
  subst exfix
  have hder : HasDerivAt (fun t ↦ √(2 * A * t / d)) _ t :=
    (((hasDerivAt_id' _).const_mul (2 * A)).div_const d).sqrt (by positivity)
  rw [hder.deriv]
  ring

/-- For quarter-power growth, the plot of ln(T²x⁴/t) against 1/(k_B·T) has the slope −(2Qb − Qk). -/
theorem neg_arrhenius_slope_of_quarter_power_growth (y Qb Qk : ℝ) (hy : 0 < y) (hQb : 0 < Qb) (hQk : 0 < Qk) :
    -deriv (fun y ↦ log (16 * (y * exp ((-Qb) * y)) ^ 2 / exp ((-Qk) * y) / y ^ 2)) y = 2 * Qb - Qk := by
  have hder : HasDerivAt (fun y ↦ log (16 * (y * exp ((-Qb) * y)) ^ 2 / exp ((-Qk) * y) / y ^ 2)) _ y :=
    ((((((hasDerivAt_id' _).fun_mul ((hasDerivAt_id' _).const_mul (-Qb)).exp).fun_pow 2).const_mul 16).fun_div ((hasDerivAt_id' _).const_mul (-Qk)).exp (by positivity)).fun_div ((hasDerivAt_id' _).fun_pow 2) (by positivity)).log (by positivity)
  rw [hder.deriv]
  field_simp
  ring

end GrowthOfACosiLayerFed
